import Mathlib

/-!
# The muon's one-loop magnetic anomaly: algebraic steps from the vertex and the lowest Landau level

The anomaly (g−2)/2 of a muon of charge e follows at one loop from the photon vertex or from the shift of its lowest Landau level in a uniform magnetic field B. Units are ħ = c = 1.

In the vertex, with metric (+,−,−,−), x, y, zz are the Feynman parameters of the denominators k²−m², (k+q)²−m², (k−p)². Here m is the muon mass, p the incoming momentum, q the momentum transfer, and k = (k0,0,0,k3) the loop momentum.

In the level shift, al is α = e²/4π and mm is m. TT = s+τ is the sum of the muon and photon proper times, v = s/TT, xi = eBs, and hh = (1−exp(−2·xi))/(2·xi). Wf is the field-dependent factor of the mass operator's integrand minus its zero-field value 1+v.
-/

open Real

namespace TheMuonSOneLoopMagnetic

/-- For m = 4, p = (5,0,0,−3) and q = (0,0,0,6), with x, y > 0 and zz = 1−x−y, the Feynman-weighted sum of the three denominators equals ℓ² − Δ. Here ℓ = k + y·q − zz·p and Δ = (1−zz)²m² − x·y·q² = 16(1−zz)² + 36·x·y. -/
theorem vertex_denominators_complete_square_example (x y k0 k3 zz : ℝ) (hx : 0 < x) (hy : 0 < y) (ezz : zz = 1 - x - y) :
    x * (k0 ^ 2 - k3 ^ 2 - 16) + y * (k0 ^ 2 - (k3 + 6) ^ 2 - 16) + zz * ((k0 - 5) ^ 2 - (k3 + 3) ^ 2) = (k0 - 5 * zz) ^ 2 - (k3 + 6 * y + 3 * zz) ^ 2 - (16 * (1 - zz) ^ 2 + 36 * x * y) := by
  subst ezz
  ring

/-- For positive al, mm and TT, the product of the coupling e² = 4π·al, the 2·mm of the spin factor, the Jacobian TT, and a factor 1/(4π·TT) from each of the longitudinal and transverse integrals equals al·mm/(2π·TT). -/
theorem mass_operator_prefactor (al TT mm : ℝ) (hal : 0 < al) (hTT : 0 < TT) (hmm : 0 < mm) :
    4 * π * al * 2 * mm * TT / (4 * π * TT) ^ 2 = al * mm / (2 * π * TT) := by
  field_simp
  ring

/-- For v, xi > 0 and 1−v+v·hh ≠ 0, the subtracted factor Wf = (1+v·exp(−2·xi))/(1−v+v·hh) − (1+v) equals v·[(1+v)(1−hh) − (1−exp(−2·xi))]/(1−v+v·hh). -/
theorem subtracted_field_factor_as_single_fraction (v xi hh Wf : ℝ) (hv : 0 < v) (hxi : 0 < xi) (hne : 1 - v + v * hh ≠ 0)
    (ehh : hh = (1 - exp ((-2) * xi)) / (2 * xi))
    (eWf : Wf = (1 + v * exp ((-2) * xi)) / (1 - v + v * hh) - (1 + v)) :
    Wf = v * ((1 + v) * (1 - hh) - (1 - exp ((-2) * xi))) / (1 - v + v * hh) := by
  subst eWf ehh
  grind

end TheMuonSOneLoopMagnetic
